import Mathlib

/-!
# Stepwise ionisation through one metastable level

In a uniform plasma of constant volume, electrons ionise ground-state atoms directly or in two steps through one non-radiating metastable level. Metastable atoms are produced by electron collisions and lost by ionisation, electron quenching to the ground state and wall loss. The number densities of electrons and ground-state atoms, ne and ng, are constant in time. The rate coefficients are kd for direct ionisation, kx for production of metastable atoms from the ground state, ki for their ionisation and kq for their quenching; nu is their wall loss frequency. These five quantities do not depend on ne. The metastable density is m0 at time zero and mt at time t, and ts is the mean lifetime of a metastable atom. In the steady state, rs is the ratio of metastable to ground-state density and ks the stepwise part of the effective ionisation coefficient.
-/

open Real

namespace StepwiseIonisationThroughOneMetastableLevel

/-- The metastable density that relaxes exponentially with time constant ts satisfies the particle balance: its time derivative is the production rate minus the total loss rate, both per volume. -/
theorem metastable_density_satisfies_rate_equation (kx ki kq nu ne ng t m0 ts mt : ℝ) (hkx : 0 < kx) (hki : 0 < ki) (hkq : 0 < kq)
    (hnu : 0 < nu) (hne : 0 < ne) (hng : 0 < ng) (ht : 0 < t) (hm0 : 0 < m0)
    (ets : ts = 1 / (ne * (ki + kq) + nu))
    (emt : mt = ne * ng * kx * ts + (m0 - ne * ng * kx * ts) * exp ((-t) / ts)) :
    deriv (fun t ↦ ne * ng * kx * (1 / (ne * (ki + kq) + nu)) + (m0 - ne * ng * kx * (1 / (ne * (ki + kq) + nu))) * exp ((-t) / (1 / (ne * (ki + kq) + nu)))) t = ne * ng * kx - (ne * (ki + kq) + nu) * mt := by
  subst emt ets
  have hder : HasDerivAt (fun t ↦ ne * ng * kx * (1 / (ne * (ki + kq) + nu)) + (m0 - ne * ng * kx * (1 / (ne * (ki + kq) + nu))) * exp ((-t) / (1 / (ne * (ki + kq) + nu)))) _ t :=
    (((hasDerivAt_id' _).fun_neg.div_const (1 / (ne * (ki + kq) + nu))).exp.const_mul (m0 - ne * ng * kx * (1 / (ne * (ki + kq) + nu)))).const_add (ne * ng * kx * (1 / (ne * (ki + kq) + nu)))
  rw [hder.deriv]
  field_simp
  ring

/-- At time zero, the expression for the exponentially relaxing metastable density equals the initial density m0. -/
theorem metastable_density_at_time_zero (kx ki kq nu ne ng m0 : ℝ) (hkx : 0 < kx) (hki : 0 < ki) (hkq : 0 < kq) (hnu : 0 < nu)
    (hne : 0 < ne) (hng : 0 < ng) (hm0 : 0 < m0) :
    ne * ng * kx * (1 / (ne * (ki + kq) + nu)) + (m0 - ne * ng * kx * (1 / (ne * (ki + kq) + nu))) * exp ((-0) / (1 / (ne * (ki + kq) + nu))) = m0 := by
  norm_num

/-- With the steady-state metastable population, the total ionisation rate per volume, divided by the electron and ground-state densities, is the sum of the direct coefficient kd and the stepwise coefficient ks. -/
theorem effective_ionisation_coefficient_eq_direct_add_stepwise (kd kx ki kq nu ne ng ks rs : ℝ) (hkd : 0 < kd) (hkx : 0 < kx) (hki : 0 < ki)
    (hkq : 0 < kq) (hnu : 0 < nu) (hne : 0 < ne) (hng : 0 < ng)
    (eks : ks = kx * ki / (ki + kq + nu / ne)) (ers : rs = kx / (ki + kq + nu / ne)) :
    (ne * ng * kd + ne * ng * rs * ki) / (ne * ng) = kd + ks := by
  subst ers eks
  field_simp

/-- The frequencies of ionisation, quenching and wall loss of a metastable atom, each multiplied by its mean lifetime, add up to 1. -/
theorem metastable_loss_fractions_sum_to_one (ki kq nu ne ts : ℝ) (hki : 0 < ki) (hkq : 0 < kq) (hnu : 0 < nu) (hne : 0 < ne)
    (ets : ts = 1 / (ne * (ki + kq) + nu)) :
    ne * ki * ts + ne * kq * ts + nu * ts = 1 := by
  subst ets
  field_simp

/-- The logarithmic slope of the stepwise ionisation coefficient with respect to electron density is 1/(1 + s), where s is the ratio of the electron-collision loss frequency of a metastable atom to its wall loss frequency. -/
theorem logarithmic_slope_of_stepwise_coefficient (kx ki kq nu ne : ℝ) (hkx : 0 < kx) (hki : 0 < ki) (hkq : 0 < kq) (hnu : 0 < nu)
    (hne : 0 < ne) :
    ne * deriv (fun ne ↦ log (kx * ki / (ki + kq + nu / ne))) ne = 1 / (1 + ne * (ki + kq) / nu) := by
  have hder : HasDerivAt (fun ne ↦ log (kx * ki / (ki + kq + nu / ne))) _ ne :=
    ((hasDerivAt_const _ (kx * ki)).fun_div (((hasDerivAt_const _ nu).fun_div (hasDerivAt_id' _) (by positivity)).const_add (ki + kq)) (by positivity)).log (by positivity)
  rw [hder.deriv]
  field_simp
  ring

end StepwiseIonisationThroughOneMetastableLevel
